import Mathlib

/-!
# Log-odds fit and spin covariance in an fcc Cu–Au Ising model

In a nearest-neighbour Ising model of Cu–Au on the fcc lattice, a spin is +1 for Au and −1 for Cu. The energy is J∑σᵢσⱼ over neighbour pairs minus h∑σᵢ; K = J/kT and η = h/kT. Given its surroundings, a site with n Au nearest neighbours has log-odds 2η − 4(n − 6)K of being Au.

y1, y3 and y5 are the log-odds estimated at n = 1, 3 and 5. They are fitted by a straight line in n with slope (y5 − y1)/4 and value aa at n = 0. pr is the probability that a site is Au.

For two spins σ₀ and σᵣ, w1, w2, w3 and w4 are the positive, unnormalised weights of the joint states (σ₀, σᵣ) = (+,+), (+,−), (−,+) and (−,−).
-/

open Real

namespace LogOddsFitAndSpinCovariance

/-- With the slope held at (y5 − y1)/4, the derivative of the sum of squared residuals with respect to the intercept aa is zero at aa = (y1 + y3 + y5)/3 − 3(y5 − y1)/4. -/
theorem squared_residuals_stationary_at_fitted_intercept (y1 y3 y5 : ℝ) :
    deriv (fun aa ↦ (y1 - aa - (y5 - y1) / 4) ^ 2 + (y3 - aa - 3 * ((y5 - y1) / 4)) ^ 2 + (y5 - aa - 5 * ((y5 - y1) / 4)) ^ 2) ((y1 + y3 + y5) / 3 - 3 * (y5 - y1) / 4) = 0 := by
  have hder : HasDerivAt (fun aa ↦ (y1 - aa - (y5 - y1) / 4) ^ 2 + (y3 - aa - 3 * ((y5 - y1) / 4)) ^ 2 + (y5 - aa - 5 * ((y5 - y1) / 4)) ^ 2) _ ((y1 + y3 + y5) / 3 - 3 * (y5 - y1) / 4) :=
    (((((hasDerivAt_id' _).const_sub y1).sub_const ((y5 - y1) / 4)).fun_pow 2).fun_add ((((hasDerivAt_id' _).const_sub y3).sub_const (3 * ((y5 - y1) / 4))).fun_pow 2)).fun_add ((((hasDerivAt_id' _).const_sub y5).sub_const (5 * ((y5 - y1) / 4))).fun_pow 2)
  rw [hder.deriv]
  ring

/-- Subtracting 12K, with K = (y1 − y5)/16, from the mean of the three log-odds and halving the result gives (y1 + y3 + y5)/6 − 3(y1 − y5)/8, the estimate of η. -/
theorem reduced_field_from_mean_log_odds_and_coupling (y1 y3 y5 : ℝ) :
    ((y1 + y3 + y5) / 3 - 12 * (y1 - y5) / 16) / 2 = (y1 + y3 + y5) / 6 - 3 * (y1 - y5) / 8 := by
  ring

/-- The estimate of η is a linear combination of the log-odds y1, y3 and y5 with coefficients −5/24, 1/6 and 13/24. -/
theorem reduced_field_as_weighted_sum_of_log_odds (y1 y3 y5 : ℝ) :
    (y1 + y3 + y5) / 6 - 3 * (y1 - y5) / 8 = (-5) * y1 / 24 + y3 / 6 + 13 * y5 / 24 := by
  ring

/-- The derivative of the log-odds ln(pr/(1 − pr)) with respect to the probability pr is 1/(pr(1 − pr)). -/
theorem deriv_log_odds_wrt_probability (pr : ℝ) (hpr : 0 < pr) (hne : 1 - pr ≠ 0) (hne1 : pr * (1 - pr) ≠ 0) :
    deriv (fun pr ↦ log (pr / (1 - pr))) pr = 1 / (pr * (1 - pr)) := by
  have hder : HasDerivAt (fun pr ↦ log (pr / (1 - pr))) _ pr :=
    ((hasDerivAt_id' _).fun_div ((hasDerivAt_id' _).const_sub 1) hne).log (by positivity)
  rw [hder.deriv]
  field_simp
  ring

/-- The covariance of σ₀ and σᵣ equals half the variance of σᵣ times the difference between the mean of σ₀ given σᵣ = +1 and its mean given σᵣ = −1. -/
theorem spin_covariance_eq_half_variance_mul_conditional_mean_difference (w1 w2 w3 w4 : ℝ) (hw1 : 0 < w1) (hw2 : 0 < w2) (hw3 : 0 < w3) (hw4 : 0 < w4) :
    (w1 - w2 - w3 + w4) / (w1 + w2 + w3 + w4) - (w1 + w2 - w3 - w4) * (w1 - w2 + w3 - w4) / (w1 + w2 + w3 + w4) ^ 2 = (1 - ((w1 - w2 + w3 - w4) / (w1 + w2 + w3 + w4)) ^ 2) * ((w1 - w3) / (w1 + w3) - (w2 - w4) / (w2 + w4)) / 2 := by
  field_simp
  ring

end LogOddsFitAndSpinCovariance
